import Mathlib

/-!
# Upward fraction of the light from a thin grating above a mirror

A thin grating in lossless oxide lies above a planar, partly reflecting mirror. A guided wave drives the grating, which is treated as a current sheet radiating a single harmonic with equal amplitudes upward and downward. The reflected wave crosses the sheet without changing its current, and no wave returns from above.

The upward fraction is the power radiated upward divided by the sum of that power and the power entering the mirror. It equals (1 + s² + 2·s·u1) / (2 + 2·s·u1). Here s is the square root of the mirror's power reflectance, and u1 is the cosine of the round-trip phase, which consists of the phase gathered in the oxide on the way to the mirror and back and the phase of the reflection.
-/

open Real

namespace UpwardFractionOfTheLightFrom

/-- The derivative of the upward fraction with respect to the cosine u1 of the round-trip phase, at fixed reflectance, is s·(1 − s²) / (2·(1 + s·u1)²). -/
theorem deriv_upward_fraction_wrt_cos_phase (s u1 : ℝ) (hs : 0 < s) (hne : 2 + 2 * s * u1 ≠ 0) (hne1 : 2 * (1 + s * u1) ^ 2 ≠ 0) :
    deriv (fun u1 ↦ (1 + s ^ 2 + 2 * s * u1) / (2 + 2 * s * u1)) u1 = s * (1 - s ^ 2) / (2 * (1 + s * u1) ^ 2) := by
  have hder : HasDerivAt (fun u1 ↦ (1 + s ^ 2 + 2 * s * u1) / (2 + 2 * s * u1)) _ u1 :=
    (((hasDerivAt_id' _).const_mul (2 * s)).const_add (1 + s ^ 2)).fun_div (((hasDerivAt_id' _).const_mul (2 * s)).const_add 2) hne
  rw [hder.deriv]
  field_simp
  ring

/-- When the cosine of the round-trip phase is 1, so that the reflected wave is in phase with the wave emitted directly upward, the upward fraction is (1 + s)/2. -/
theorem upward_fraction_at_cos_phase_one (s : ℝ) (hs : 0 < s) :
    (1 + s ^ 2 + 2 * s * 1) / (2 + 2 * s * 1) = (1 + s) / 2 := by
  field_simp
  ring

end UpwardFractionOfTheLightFrom
